import Mathlib

/-!
# Energy of a circular hole in a thin copper seed layer

A copper seed layer of thickness hf lies on a flat, rigid liner. A circular hole of radius r with a vertical wall exposes the liner. The seed volume is conserved, and the displaced material spreads evenly over the remaining film, which then has thickness Hn. A is the liner area per hole, counting the exposed part.

Per unit area, g is the surface free energy of the seed, gi that of the seed–liner interface and gl that of the bare liner. The contact angle th, measured through the seed, obeys Young's law, gl = gi + g·cos th.

Fzero and Fhole are the surface free energies of one such area without and with the hole. dF is the energy change on opening the hole, expressed through th, and dFinf is its form for an isolated hole (A → ∞ at fixed r).
-/

open Real

namespace EnergyOfACircularHoleIn

/-- With Young's law and a conserved seed volume, the surface free energy with the hole minus that of the intact film equals π·g·(2·r·hf/(1 − π·r²/A) − (1 − cos th)·r²). -/
theorem hole_energy_change_from_young_law_and_volume_conservation (r hf g gi A th Hn gl Fhole Fzero dF : ℝ) (hr : 0 < r) (hhf : 0 < hf) (hg : 0 < g)
    (hgi : 0 < gi) (hA : 0 < A) (hth : 0 < th) (hne : A - π * r ^ 2 ≠ 0)
    (hne1 : 1 - π * r ^ 2 / A ≠ 0) (eHn : Hn = hf * A / (A - π * r ^ 2))
    (egl : gl = gi + g * cos th)
    (eFhole : Fhole = (A - π * r ^ 2) * (g + gi) + π * r ^ 2 * gl + 2 * π * r * Hn * g)
    (eFzero : Fzero = A * (g + gi))
    (edF : dF = π * g * (2 * r * hf / (1 - π * r ^ 2 / A) - (1 - cos th) * r ^ 2)) :
    Fhole - Fzero = dF := by
  subst edF eFzero eFhole egl eHn
  field_simp
  ring

/-- The energy change for an isolated hole equals π·g·hf²/(1 − cos th) minus π·g·(1 − cos th) times the square of the difference between r and hf/(1 − cos th). -/
theorem isolated_hole_energy_as_completed_square (r hf g th dFinf : ℝ) (hr : 0 < r) (hhf : 0 < hf) (hg : 0 < g) (hth : 0 < th)
    (hne : 1 - cos th ≠ 0) (edFinf : dFinf = π * g * (2 * r * hf - (1 - cos th) * r ^ 2)) :
    dFinf = π * g * (hf ^ 2 / (1 - cos th) - (1 - cos th) * (r - hf / (1 - cos th)) ^ 2) := by
  subst edFinf
  field_simp
  ring

/-- At the critical radius hf/(1 − cos th), the energy change for an isolated hole is π·g·hf²/(1 − cos th). -/
theorem isolated_hole_energy_at_critical_radius (hf g th : ℝ) (hhf : 0 < hf) (hg : 0 < g) (hth : 0 < th) (hne : 1 - cos th ≠ 0) :
    π * g * (2 * (hf / (1 - cos th)) * hf - (1 - cos th) * (hf / (1 - cos th)) ^ 2) = π * g * hf ^ 2 / (1 - cos th) := by
  field_simp
  ring

end EnergyOfACircularHoleIn
